import Mathlib

/-!
# Oxide removal under an adsorbed polymer: clear sites, pressure exponent and threshold load

A polymer adsorbs on a silica film and shields it from polishing. Independent sites under the pad contacts are empty (weight 1) or hold one polymer unit (weight z·exp(−Ps·ws/(fs·th))), in equilibrium with the slurry. Here z is the binding constant without contact pressure times the polymer concentration, Ps the nominal pressure, fs the contact area divided by the nominal area, ws the volume by which a polymer unit pushes back the opposing surface, and th the thermal energy kT. All contacts carry the pressure Ps/fs, and fs does not depend on Ps. Only clear sites are removed, by Preston's law with coefficient ks and relative speed Vs. For z > 1, half of the contacted sites are clear at the nominal pressure fs·th·ln z/ws; this pressure times the nominal area is the threshold load. A is the original nominal area, and a is the factor that multiplies it while the contact area stays the same.
-/

open Real

namespace OxideRemovalUnderAnAdsorbedPolymer

/-- One minus z times the z-derivative of the logarithm of a site's sum of weights equals the reciprocal of that sum, which is the clear fraction of the contacted sites. -/
theorem clear_fraction_from_log_derivative_of_site_sum (z Ps fs ws th : ℝ) (hz : 0 < z) (hPs : 0 < Ps) (hfs : 0 < fs) (hws : 0 < ws)
    (hth : 0 < th) :
    1 - z * deriv (fun z ↦ log (1 + z * exp ((-Ps) * ws / (fs * th)))) z = 1 / (1 + z * exp ((-Ps) * ws / (fs * th))) := by
  have hder : HasDerivAt (fun z ↦ log (1 + z * exp ((-Ps) * ws / (fs * th)))) _ z :=
    (((hasDerivAt_id' _).mul_const (exp ((-Ps) * ws / (fs * th)))).const_add 1).log (by positivity)
  rw [hder.deriv]
  field_simp
  ring

/-- The local pressure exponent of the removal rate, d ln R/d ln Ps, equals 1 plus Ps·ws/(fs·th) times the covered fraction of the contacted sites. -/
theorem local_pressure_exponent_of_removal_rate (z Ps fs ws th Vs ks : ℝ) (hz : 0 < z) (hPs : 0 < Ps) (hfs : 0 < fs) (hws : 0 < ws)
    (hth : 0 < th) (hVs : 0 < Vs) (hks : 0 < ks) :
    Ps * deriv (fun Ps ↦ log (ks * Ps * Vs / (1 + z * exp ((-Ps) * ws / (fs * th))))) Ps = 1 + Ps * ws / (fs * th) * z * exp ((-Ps) * ws / (fs * th)) / (1 + z * exp ((-Ps) * ws / (fs * th))) := by
  have hder : HasDerivAt (fun Ps ↦ log (ks * Ps * Vs / (1 + z * exp ((-Ps) * ws / (fs * th))))) _ Ps :=
    ((((hasDerivAt_id' _).const_mul ks).mul_const Vs).fun_div (((((hasDerivAt_id' _).fun_neg.mul_const ws).div_const (fs * th)).exp.const_mul z).const_add 1) (by positivity)).log (by positivity)
  rw [hder.deriv]
  field_simp
  ring

/-- The expression for the threshold load keeps its value when the nominal area is multiplied by a and the contact fraction is divided by a. -/
theorem threshold_load_unchanged_at_fixed_contact_area (z fs ws th a A : ℝ) (hz : 0 < z) (hfs : 0 < fs) (hws : 0 < ws) (hth : 0 < th)
    (ha : 0 < a) (hA : 0 < A) :
    a * A * (fs / a) * th * log z / ws = A * fs * th * log z / ws := by
  field_simp

end OxideRemovalUnderAnAdsorbedPolymer
